import Mathlib

/-!
# Temperature slopes of band bending at an oxidised n-type silicon surface

The bands of n-type silicon bend upward towards a thin oxide. Steady light brings holes to the interface with current density jj, far above the dark current density. Bulk electrons arrive thermally over the barrier and are all captured. They are non-degenerate, with charge magnitude e and effective mass m; the donors, of density N_D, are fully ionised. The interface barrier in the dark, φ_B, and jj do not vary with temperature.

The variable th is the thermal energy kT, and derivatives are taken with respect to it. With h the Planck constant, the constant a is 4πem/h³ for the residual barrier, e·N_D/√(2πm) for the residual bending, and 2(2πm/h²)^(3/2)/N_D for the dark bending.
-/

open Real

namespace TemperatureSlopesOfBandBendingAt

/-- The residual barrier under strong light, th·ln(a·th²/jj), is counted from the bulk Fermi level to the conduction band edge at the interface. Its derivative with respect to thermal energy is ln(a·th²/jj) + 2. -/
theorem deriv_residual_barrier_strong_light (th a jj : ℝ) (hth : 0 < th) (ha : 0 < a) (hjj : 0 < jj) :
    deriv (fun th ↦ th * log (a * th ^ 2 / jj)) th = log (a * th ^ 2 / jj) + 2 := by
  have hder : HasDerivAt (fun th ↦ th * log (a * th ^ 2 / jj)) _ th :=
    (hasDerivAt_id' _).fun_mul (((((hasDerivAt_id' _).fun_pow 2).const_mul a).div_const jj).log (by positivity))
  rw [hder.deriv]
  field_simp
  ring

/-- The band bending that remains under strong light is th·ln(a·√th/jj), where a·√th is the electron current density that would arrive with flat bands. Its derivative with respect to thermal energy is ln(a·√th/jj) + 1/2. -/
theorem deriv_residual_bending_strong_light (th a jj : ℝ) (hth : 0 < th) (ha : 0 < a) (hjj : 0 < jj) :
    deriv (fun th ↦ th * log (a * √th / jj)) th = log (a * √th / jj) + 1 / 2 := by
  have hder : HasDerivAt (fun th ↦ th * log (a * √th / jj)) _ th :=
    (hasDerivAt_id' _).fun_mul (((((hasDerivAt_id' _).sqrt (by positivity)).const_mul a).div_const jj).log (by positivity))
  rw [hder.deriv]
  field_simp
  rw [Real.sq_sqrt (by positivity)]
  ring

/-- The dark band bending minus the fixed barrier φ_B is −th·ln(a·(√th)³), where a·(√th)³ is the effective density of states of the conduction band divided by the donor density. Its derivative with respect to thermal energy is −ln(a·(√th)³) − 3/2. -/
theorem deriv_dark_bending_thermal_part (th a : ℝ) (hth : 0 < th) (ha : 0 < a) :
    deriv (fun th ↦ (-th) * log (a * (√th) ^ 3)) th = (-log (a * (√th) ^ 3)) - 3 / 2 := by
  have hder : HasDerivAt (fun th ↦ (-th) * log (a * (√th) ^ 3)) _ th :=
    (hasDerivAt_id' _).fun_neg.fun_mul (((((hasDerivAt_id' _).sqrt (by positivity)).fun_pow 3).const_mul a).log (by positivity))
  rw [hder.deriv]
  grind

end TemperatureSlopesOfBandBendingAt
